import Mathlib

/-!
# Kasha point-dipole dimer: mean band energy and cancellation of the common shift

Two identical molecules, each with transition energy E₀ and a transition dipole of length μ, interact as point dipoles at distance R in a medium of relative permittivity εᵣ. The dimer's excited states have energies E₀ + D ± J and dipole strengths μ²(1 ± cos α), where D is the common shift, J the excitonic coupling and α the angle between the dipoles. For parallel dipoles at angle θ to the intermolecular axis, J = J₀(1 − 3cos²θ) with J₀ = μ²/(4πε₀εᵣR³), and the bright band is displaced from E₀ by D + J. These formulas are taken as given.

In the first theorem, Em is E₀ + D, Jc is J and al is α. In the second, Em is the shift D alone and Jc is the prefactor J₀. All these variables are assumed positive.
-/

open Real

namespace KashaPointDipoleDimerMeanBand

/-- The band energies Em + Jc and Em − Jc, weighted by their strengths 1 + cos α and 1 − cos α (in units of μ², with sum 2), have the mean Em + Jc cos α, that is, E₀ + D + J cos α. -/
theorem strength_weighted_mean_band_energy (Em Jc al : ℝ) (hEm : 0 < Em) (hJc : 0 < Jc) (hal : 0 < al) :
    ((Em + Jc) * (1 + cos al) + (Em - Jc) * (1 - cos al)) / 2 = Em + Jc * cos al := by
  ring

/-- With Em = D and Jc = J₀, both positive, substituting (1 + D/J₀)/3 for cos²θ in the parallel-dipole coupling J₀(1 − 3cos²θ) gives −D, the negative of the common shift. -/
theorem parallel_dipole_coupling_cancels_common_shift (Em Jc : ℝ) (hEm : 0 < Em) (hJc : 0 < Jc) :
    Jc * (1 - 3 * ((1 + Em / Jc) / 3)) = -Em := by
  field_simp
  ring

end KashaPointDipoleDimerMeanBand
